import Mathlib

/-!
# Potential in an undoped silicon fin between two independent gates

A long, tall, undoped silicon fin of thickness ts lies between two independent gates behind equal, trap-free oxides. In weak inversion its charge is neglected, so the potential is linear in x, running from the gate 1 interface (x = 0) to the gate 2 interface (x = ts): ψ(x) = ((ts + bs − x)·v1 + (bs + x)·v2)/Ds, called pot. Here v1 and v2 are the gate voltages measured from flat band, bs = ε_s·t_ox/ε_ox is the silicon-equivalent oxide thickness (ε_s, ε_ox: permittivities; t_ox: oxide thickness), and Ds = ts + 2·bs is the silicon-equivalent distance between the gates. Further, dl is a common shift of both gate voltages, vt = kT/q the thermal voltage, and us = (v1 − v2)·ts/(Ds·vt) the drop ψ(0) − ψ(ts) in units of vt. The theorems take x, ts, bs, v1, v2, dl and vt positive.
-/

open Real

namespace PotentialInAnUndopedSiliconFin

/-- The linear potential satisfies the boundary condition at the gate 1 interface, ψ(0) − bs·ψ′(0) = v1, which expresses continuity of the displacement field. -/
theorem potential_satisfies_gate_one_boundary_condition (ts bs v1 v2 : ℝ) (hts : 0 < ts) (hbs : 0 < bs) (hv1 : 0 < v1) (hv2 : 0 < v2) :
    ((ts + bs - 0) * v1 + (bs + 0) * v2) / (ts + 2 * bs) - bs * deriv (fun x ↦ ((ts + bs - x) * v1 + (bs + x) * v2) / (ts + 2 * bs)) 0 = v1 := by
  have hder : HasDerivAt (fun x ↦ ((ts + bs - x) * v1 + (bs + x) * v2) / (ts + 2 * bs)) _ 0 :=
    ((((hasDerivAt_id' _).const_sub (ts + bs)).mul_const v1).fun_add (((hasDerivAt_id' _).const_add bs).mul_const v2)).div_const (ts + 2 * bs)
  rw [hder.deriv]
  field_simp
  ring

/-- The linear potential satisfies the boundary condition at the gate 2 interface, ψ(ts) + bs·ψ′(ts) = v2. -/
theorem potential_satisfies_gate_two_boundary_condition (ts bs v1 v2 : ℝ) (hts : 0 < ts) (hbs : 0 < bs) (hv1 : 0 < v1) (hv2 : 0 < v2) :
    ((ts + bs - ts) * v1 + (bs + ts) * v2) / (ts + 2 * bs) + bs * deriv (fun x ↦ ((ts + bs - x) * v1 + (bs + x) * v2) / (ts + 2 * bs)) ts = v2 := by
  have hder : HasDerivAt (fun x ↦ ((ts + bs - x) * v1 + (bs + x) * v2) / (ts + 2 * bs)) _ ts :=
    ((((hasDerivAt_id' _).const_sub (ts + bs)).mul_const v1).fun_add (((hasDerivAt_id' _).const_add bs).mul_const v2)).div_const (ts + 2 * bs)
  rw [hder.deriv]
  field_simp
  ring

/-- At a fixed position x, the derivatives of the potential with respect to v1 and v2, each taken with the other gate voltage held fixed, add up to 1. -/
theorem potential_responses_to_two_gates_sum_to_one (x ts bs v1 v2 : ℝ) (hx : 0 < x) (hts : 0 < ts) (hbs : 0 < bs) (hv1 : 0 < v1)
    (hv2 : 0 < v2) :
    deriv (fun v1 ↦ ((ts + bs - x) * v1 + (bs + x) * v2) / (ts + 2 * bs)) v1 + deriv (fun v2 ↦ ((ts + bs - x) * v1 + (bs + x) * v2) / (ts + 2 * bs)) v2 = 1 := by
  have hder1 : HasDerivAt (fun v1 ↦ ((ts + bs - x) * v1 + (bs + x) * v2) / (ts + 2 * bs)) _ v1 :=
    (((hasDerivAt_id' _).const_mul (ts + bs - x)).add_const ((bs + x) * v2)).div_const (ts + 2 * bs)
  have hder2 : HasDerivAt (fun v2 ↦ ((ts + bs - x) * v1 + (bs + x) * v2) / (ts + 2 * bs)) _ v2 :=
    (((hasDerivAt_id' _).const_mul (bs + x)).const_add ((ts + bs - x) * v1)).div_const (ts + 2 * bs)
  rw [hder1.deriv, hder2.deriv]
  field_simp
  ring

/-- Raising both gate voltages by dl raises the potential at x by dl. -/
theorem common_gate_shift_raises_potential_equally (x ts bs v1 v2 dl Ds pot : ℝ) (hx : 0 < x) (hts : 0 < ts) (hbs : 0 < bs) (hv1 : 0 < v1)
    (hv2 : 0 < v2) (hdl : 0 < dl) (eDs : Ds = ts + 2 * bs)
    (epot : pot = ((ts + bs - x) * v1 + (bs + x) * v2) / Ds) :
    ((ts + bs - x) * (v1 + dl) + (bs + x) * (v2 + dl)) / Ds = pot + dl := by
  subst epot eDs
  field_simp
  ring

/-- In units of vt, the potential equals the mean gate voltage (v1 + v2)/(2·vt) plus the term us·(1/2 − x/ts), which is linear in the distance from the midplane. -/
theorem potential_as_mean_gate_voltage_plus_linear_drop (x ts bs v1 v2 vt Ds pot us : ℝ) (hx : 0 < x) (hts : 0 < ts) (hbs : 0 < bs)
    (hv1 : 0 < v1) (hv2 : 0 < v2) (hvt : 0 < vt) (eDs : Ds = ts + 2 * bs)
    (epot : pot = ((ts + bs - x) * v1 + (bs + x) * v2) / Ds)
    (eus : us = (v1 - v2) * ts / (Ds * vt)) :
    pot / vt = (v1 + v2) / (2 * vt) + us * (1 / 2 - x / ts) := by
  subst eus epot eDs
  field_simp
  ring

/-- For a charge sheet at x, the capacitances to the two gates per unit area, divided by ε_s, are 1/(bs + x) and 1/(ts + bs − x). The reciprocal of their sum equals (bs + x)·(ts + bs − x)/Ds, provided the denominators are nonzero. -/
theorem inverse_parallel_capacitance_of_sheet_to_gates (x ts bs Ds : ℝ) (hx : 0 < x) (hts : 0 < ts) (hbs : 0 < bs)
    (hne : 1 / (bs + x) + 1 / (ts + bs - x) ≠ 0) (hne1 : ts + bs - x ≠ 0)
    (eDs : Ds = ts + 2 * bs) :
    1 / (1 / (bs + x) + 1 / (ts + bs - x)) = (bs + x) * (ts + bs - x) / Ds := by
  subst eDs
  grind

/-- The product of the silicon-equivalent distances bs + x and ts + bs − x to the two gates equals Ds²/4 minus the squared distance of x from the midplane of the fin. -/
theorem product_of_gate_distances_as_difference_of_squares (x ts bs Ds : ℝ) (hx : 0 < x) (hts : 0 < ts) (hbs : 0 < bs) (eDs : Ds = ts + 2 * bs) :
    (bs + x) * (ts + bs - x) = Ds ^ 2 / 4 - (x - ts / 2) ^ 2 := by
  subst eDs
  ring

end PotentialInAnUndopedSiliconFin
